import Mathlib

/-!
# Heat conduction in a supported thin channel and its oxide

A thin channel on an insulator is heated uniformly and loses heat to the substrate below and to cold contacts at both ends. LL is its length, tt its thickness, kk its in-plane thermal conductivity, pp the heating power per area, and gg the heat flow per area into the substrate divided by the temperature rise. √(kk·tt/gg) is the healing length. Position along the channel is measured from its middle.

For sideways heat spreading, an oxide layer of thickness d and thermal conductivity kap is considered separately. Its temperature rise is cos(q·x) at the top, in units of the amplitude there, and zero at the bottom. Here x is the position along the layer, q the wavenumber of the pattern, and z the depth below the top. In the oxide the temperature obeys Laplace's equation.
-/

open Real

namespace HeatConductionInASupportedThin

/-- The temperature profile of the uniformly heated channel gives zero temperature rise at the contact at half the channel length from the middle. -/
theorem temperature_rise_vanishes_at_contact (kk tt gg pp LL : ℝ) (hkk : 0 < kk) (htt : 0 < tt) (hgg : 0 < gg) (hpp : 0 < pp)
    (hLL : 0 < LL) :
    pp / gg * (1 - cosh (LL / 2 / √(kk * tt / gg)) / cosh (LL / (2 * √(kk * tt / gg)))) = 0 := by
  field_simp
  ring

/-- For the temperature profile cos(q·x)·sinh(q·(d − z))/sinh(q·d) in the oxide, the downward heat flow per area at the top is kap·q·cos(q·x)/tanh(q·d). -/
theorem downward_heat_flux_at_oxide_top (x d q kap : ℝ) (hx : 0 < x) (hd : 0 < d) (hq : 0 < q) (hkap : 0 < kap) :
    (-kap) * deriv (fun z ↦ cos (q * x) * sinh (q * (d - z)) / sinh (q * d)) 0 = kap * q * cos (q * x) / tanh (q * d) := by
  have hder : HasDerivAt (fun z ↦ cos (q * x) * sinh (q * (d - z)) / sinh (q * d)) _ 0 :=
    ((((hasDerivAt_id' _).const_sub d).const_mul q).sinh.const_mul (cos (q * x))).div_const (sinh (q * d))
  rw [hder.deriv]
  simp only [Real.sinh_eq, Real.cosh_eq, Real.tanh_eq_sinh_div_cosh]
  field_simp
  ring

end HeatConductionInASupportedThin
